import Mathlib

/-!
# Sensitivities of the dielectronic satellite-to-parent line ratio

In a stationary, optically thin, low-density plasma with Maxwellian electrons at temperature T, a parent line is excited by electron impact. Its satellite comes from a doubly excited level filled by dielectronic capture, with a single autoionisation channel. This level has statistical weight ws, autoionisation rate ra, radiative rate rr in the satellite, and summed rate ro of its other radiative decays. The satellite factor is F = ws·ra·rr/(ra + rr + ro).

For a parent-line collision strength Ω constant above threshold, the satellite-to-parent photon ratio is R = (om/tau)·exp(dl/tau). Here tau = kT is the thermal energy, om = hF/(2Ω) is an energy (h is Planck's constant), and dl is the parent excitation energy minus the capture energy. The theorems take these expressions for F and R as given, with all variables positive.
-/

open Real

namespace SensitivitiesOfTheDielectronicSatelliteTo

/-- At fixed statistical weight and radiative rates, the logarithmic sensitivity ∂ln F/∂ln ra of the satellite factor to the autoionisation rate equals the total radiative rate rr + ro divided by the total decay rate ra + rr + ro. -/
theorem satellite_factor_log_sensitivity_to_autoionisation_rate (ws ra rr ro : ℝ) (hws : 0 < ws) (hra : 0 < ra) (hrr : 0 < rr) (hro : 0 < ro) :
    ra * deriv (fun ra ↦ log (ws * ra * rr / (ra + rr + ro))) ra = (rr + ro) / (ra + rr + ro) := by
  have hder : HasDerivAt (fun ra ↦ log (ws * ra * rr / (ra + rr + ro))) _ ra :=
    ((((hasDerivAt_id' _).const_mul ws).mul_const rr).fun_div (((hasDerivAt_id' _).add_const rr).add_const ro) (by positivity)).log (by positivity)
  rw [hder.deriv]
  field_simp
  ring

/-- For the photon ratio R = (om/tau)·exp(dl/tau) with om and dl fixed, the logarithmic slope d ln R/d ln tau with respect to the thermal energy tau = kT is −(1 + dl/tau). -/
theorem line_ratio_log_temperature_slope_for_constant_collision_strength (tau om dl : ℝ) (htau : 0 < tau) (hom : 0 < om) (hdl : 0 < dl) :
    tau * deriv (fun tau ↦ log (om / tau * exp (dl / tau))) tau = -(1 + dl / tau) := by
  have hder : HasDerivAt (fun tau ↦ log (om / tau * exp (dl / tau))) _ tau :=
    (((hasDerivAt_const _ om).fun_div (hasDerivAt_id' _) (by positivity)).fun_mul ((hasDerivAt_const _ dl).fun_div (hasDerivAt_id' _) (by positivity)).exp).log (by positivity)
  rw [hder.deriv]
  field_simp
  ring

end SensitivitiesOfTheDielectronicSatelliteTo
